import Mathlib

/-!
# Total loss of a fixed-angle waveguide bend

A waveguide arc has radius R, fixed angle θ in radians and length θR. Its loss per length, in dB, is modelled as a₀ + K·exp(−cR) with positive constants a₀, K and c; losses at the ends of the arc are left out. In the theorems, x = cR is the dimensionless radius and r = a₀/K is the ratio of the constant loss rate to the prefactor of the bend loss. The total loss is then θK/c times x·(r + exp(−x)). The symbol u stands for cR − 1 at a radius where the total loss is stationary in R; there a₀/K = u·exp(−1 − u).
-/

open Real

namespace TotalLossOfAFixedAngle

/-- The derivative of the scaled total loss x·(r + exp(−x)) with respect to the dimensionless radius x is r + (1 − x)·exp(−x), for positive x and r. -/
theorem deriv_scaled_total_loss (x r : ℝ) (hx : 0 < x) (hr : 0 < r) :
    deriv (fun x ↦ x * (r + exp (-x))) x = r + (1 - x) * exp (-x) := by
  have hder : HasDerivAt (fun x ↦ x * (r + exp (-x))) _ x :=
    (hasDerivAt_id' _).fun_mul ((hasDerivAt_id' _).fun_neg.exp.const_add r)
  rw [hder.deriv]
  ring

/-- The logarithm of the loss ratio u·exp(−1 − u) that belongs to a stationary radius has the derivative (1 − u)/u with respect to u, for positive u. -/
theorem deriv_log_stationary_loss_ratio (u : ℝ) (hu : 0 < u) :
    deriv (fun u ↦ log (u * exp ((-1) - u))) u = (1 - u) / u := by
  have hder : HasDerivAt (fun u ↦ log (u * exp ((-1) - u))) _ u :=
    ((hasDerivAt_id' _).fun_mul ((hasDerivAt_id' _).const_sub (-1)).exp).log (by positivity)
  rw [hder.deriv]
  field_simp
  ring

end TotalLossOfAFixedAngle
